import Mathlib

/-!
# Equilibrium deposition of GaN from GaCl and ammonia in the presence of hydrogen

GaN grows by GaCl + NH₃ ⇌ GaN(s) + HCl + H₂. The gases are ideal and equilibrate at uniform temperature and pressure, no other reaction occurs in the growth zone, and GaN has unit activity. The equilibrium constant is kx; gx, ax, hx, cx are the positive inlet partial pressures of GaCl, NH₃, H₂, HCl. The deposited gallium pressure dx is the amount by which each reactant pressure falls and each product pressure rises, so equilibrium requires kx·(gx−dx)·(ax−dx) = (cx+dx)·(hx+dx).

With NH₃ and H₂ in excess, this is approximated by the linear balance kx·ax·(gx−dx) = hx·(cx+dx), with solution D and equilibrium HCl/GaCl ratio sx = kx·ax/hx. Write r = cx/(sx·gx).

If a fraction zx of the ammonia decomposes upstream into N₂ and H₂, sx is multiplied by λ = (1−zx)/(1+3·zx·ax/(2·hx)), where ax and hx are the pressures without decomposition.
-/

open Real

namespace EquilibriumDepositionOfGanFromGacl

/-- The difference between the two sides of the full equilibrium balance is the polynomial N − B·dx + (kx−1)·dx² in the deposited pressure, where N = kx·ax·gx − hx·cx and B = hx + kx·ax + kx·gx + cx. -/
theorem full_balance_as_quadratic (kx gx ax hx cx dx : ℝ) (hkx : 0 < kx) (hgx : 0 < gx) (hax : 0 < ax) (hhx : 0 < hx)
    (hcx : 0 < cx) (hdx : 0 < dx) :
    kx * (gx - dx) * (ax - dx) - (cx + dx) * (hx + dx) = kx * ax * gx - hx * cx - (hx + kx * ax + kx * gx + cx) * dx + (kx - 1) * dx ^ 2 := by
  ring

/-- The deposited pressure D = (kx·ax·gx − hx·cx)/(hx + kx·ax) satisfies the linear balance for ammonia and hydrogen in excess. -/
theorem deposit_solves_linear_balance (kx gx ax hx cx : ℝ) (hkx : 0 < kx) (hgx : 0 < gx) (hax : 0 < ax) (hhx : 0 < hx)
    (hcx : 0 < cx) :
    kx * ax * (gx - (kx * ax * gx - hx * cx) / (hx + kx * ax)) - hx * (cx + (kx * ax * gx - hx * cx) / (hx + kx * ax)) = 0 := by
  field_simp
  ring

/-- The difference between the two sides of the full balance equals kx·ax·gx − hx·cx minus dx times the sum hx + kx·ax + kx·(gx−dx) + (cx+dx), where gx−dx and cx+dx are the GaCl and HCl pressures after reaction. -/
theorem full_balance_in_terms_of_final_pressures (kx gx ax hx cx dx : ℝ) (hkx : 0 < kx) (hgx : 0 < gx) (hax : 0 < ax) (hhx : 0 < hx)
    (hcx : 0 < cx) (hdx : 0 < dx) :
    kx * (gx - dx) * (ax - dx) - (cx + dx) * (hx + dx) = kx * ax * gx - hx * cx - dx * (hx + kx * ax + kx * (gx - dx) + cx + dx) := by
  ring

/-- In the linear balance, the deposited pressure D equals the inlet GaCl pressure gx minus (gx+cx)/(1+sx), the GaCl pressure left at equilibrium. -/
theorem deposit_eq_inlet_minus_remaining_gacl (kx gx ax hx cx : ℝ) (hkx : 0 < kx) (hgx : 0 < gx) (hax : 0 < ax) (hhx : 0 < hx)
    (hcx : 0 < cx) :
    gx - (gx + cx) / (1 + kx * ax / hx) = (kx * ax * gx - hx * cx) / (hx + kx * ax) := by
  field_simp
  ring

/-- In the linear balance, the yield D/gx equals θ − (1−θ)·cx/gx, where θ = sx/(1+sx) is the fraction of the chlorine that ends as HCl. -/
theorem yield_from_inlet_and_equilibrium_ratios (kx gx ax hx cx : ℝ) (hkx : 0 < kx) (hgx : 0 < gx) (hax : 0 < ax) (hhx : 0 < hx)
    (hcx : 0 < cx) :
    kx * ax / hx / (1 + kx * ax / hx) - (1 - kx * ax / hx / (1 + kx * ax / hx)) * cx / gx = (kx * ax * gx - hx * cx) / (hx + kx * ax) / gx := by
  field_simp
  ring

/-- At fixed sx and cx, and for r ≠ 1, the numerator sx·gx − cx of the deposit D = (sx·gx − cx)/(1+sx) has logarithmic sensitivity 1/(1−r) to the inlet GaCl pressure. -/
theorem log_sensitivity_to_gacl (gx cx sx : ℝ) (hgx : 0 < gx) (hcx : 0 < cx) (hsx : 0 < sx) (hne : sx * gx - cx ≠ 0)
    (hne1 : 1 - cx / (sx * gx) ≠ 0) :
    gx * deriv (fun gx ↦ sx * gx - cx) gx / (sx * gx - cx) = 1 / (1 - cx / (sx * gx)) := by
  have hder : HasDerivAt (fun gx ↦ sx * gx - cx) _ gx :=
    ((hasDerivAt_id' _).const_mul sx).sub_const cx
  rw [hder.deriv]
  field_simp

/-- At fixed sx and gx, and for r ≠ 1, the numerator sx·gx − cx of the deposit D has logarithmic sensitivity −r/(1−r) to the inlet HCl pressure. -/
theorem log_sensitivity_to_hcl (gx cx sx : ℝ) (hgx : 0 < gx) (hcx : 0 < cx) (hsx : 0 < sx) (hne : sx * gx - cx ≠ 0)
    (hne1 : 1 - cx / (sx * gx) ≠ 0) :
    cx * deriv (fun cx ↦ sx * gx - cx) cx / (sx * gx - cx) = (-(cx / (sx * gx))) / (1 - cx / (sx * gx)) := by
  have hder : HasDerivAt (fun cx ↦ sx * gx - cx) _ cx :=
    (hasDerivAt_id' _).const_sub (sx * gx)
  rw [hder.deriv]
  field_simp

/-- The factor λ by which upstream ammonia decomposition multiplies the equilibrium HCl/GaCl ratio has derivative −(1 + 3·ax/(2·hx)) with respect to the decomposed fraction zx at zx = 0. -/
theorem initial_slope_of_ammonia_decomposition_factor (ax hx : ℝ) (hax : 0 < ax) (hhx : 0 < hx) (hne : 1 + 3 * 0 * ax / (2 * hx) ≠ 0) :
    deriv (fun zx ↦ (1 - zx) / (1 + 3 * zx * ax / (2 * hx))) 0 = -(1 + 3 * ax / (2 * hx)) := by
  have hder : HasDerivAt (fun zx ↦ (1 - zx) / (1 + 3 * zx * ax / (2 * hx))) _ 0 :=
    ((hasDerivAt_id' _).const_sub 1).fun_div (((((hasDerivAt_id' _).const_mul 3).mul_const ax).div_const (2 * hx)).const_add 1) (by positivity)
  rw [hder.deriv]
  ring

end EquilibriumDepositionOfGanFromGacl
